import Mathlib

/-!
# X-ray diffraction in a composition-graded Si₁₋ₓGeₓ slab: strain and sweep through the Bragg condition

A Si₁₋ₓGeₓ slab, with coordinates X, Y along its faces and depth z, has a linear composition gradient giving a free isotropic strain gs·X. Its linear-elastic displacement is u_X = gs·(X²−Y²−z²)/2, u_Y = gs·X·Y, u_z = gs·X·z.

X-rays reflect in symmetric Laue geometry from planes normal to X, with spacing ds at X = 0 and Bragg angle th; dth is the glancing angle's small excess over the local Bragg angle. In the two-wave Takagi–Taupin approximation, the forward and diffracted amplitudes couple with strength κ = π/Ls, where Ls is the Pendellösung period, and phase ψ = (2π/ds)·(dth·z − gs·z²/(2cos²th)).

The deviation parameter is η = (dψ/dz)/(2κ). With the sign of ψ chosen so that η increases, η = et + bs·z, with entrance value et and slope magnitude bs. Define ν = π/(2·bs·Ls) and the sweep variable τ = 2η√ν.
-/

open Real

namespace XRayDiffractionInAComposition

/-- For positive depth and parameters and cos th ≠ 0, the deviation parameter (dψ/dz)/(2κ) is linear in the depth z, with intercept Ls·dth/ds and slope −Ls·gs/(ds·cos²th). -/
theorem deviation_parameter_linear_in_depth (z gs Ls ds dth th : ℝ) (hz : 0 < z) (hgs : 0 < gs) (hLs : 0 < Ls) (hds : 0 < ds)
    (hdth : 0 < dth) (hth : 0 < th) (hne : 2 * (cos th) ^ 2 ≠ 0)
    (hne1 : ds * (cos th) ^ 2 ≠ 0) :
    deriv (fun z ↦ 2 * π / ds * (dth * z - gs * z ^ 2 / (2 * (cos th) ^ 2))) z / (2 * π / Ls) = Ls * dth / ds - Ls * gs * z / (ds * (cos th) ^ 2) := by
  have hder : HasDerivAt (fun z ↦ 2 * π / ds * (dth * z - gs * z ^ 2 / (2 * (cos th) ^ 2))) _ z :=
    (((hasDerivAt_id' _).const_mul dth).fun_sub ((((hasDerivAt_id' _).fun_pow 2).const_mul gs).div_const (2 * (cos th) ^ 2))).const_mul (2 * π / ds)
  rw [hder.deriv]
  field_simp
  ring

/-- For positive z, Ls and bs, the coupling strength κ divided by the nonzero rate dτ/dz of the sweep variable τ = 2(et + bs·z)√ν equals √ν. -/
theorem coupling_per_unit_sweep_variable_eq_sqrt_nu (z Ls bs et : ℝ) (hz : 0 < z) (hLs : 0 < Ls) (hbs : 0 < bs)
    (hne : deriv (fun z ↦ 2 * (et + bs * z) * √(π / (2 * bs * Ls))) z ≠ 0) :
    π / Ls / deriv (fun z ↦ 2 * (et + bs * z) * √(π / (2 * bs * Ls))) z = √(π / (2 * bs * Ls)) := by
  have hder : HasDerivAt (fun z ↦ 2 * (et + bs * z) * √(π / (2 * bs * Ls))) _ z :=
    ((((hasDerivAt_id' _).const_mul bs).const_add et).const_mul 2).mul_const (√(π / (2 * bs * Ls)))
  rw [hder.deriv]
  grind

end XRayDiffractionInAComposition
